import Mathlib

/-!
# Source-follower noise with a floating pixel gate

A pixel source follower drives a column line of capacitance Ca. Its gate floats at constant charge, with capacitance Cf to all nodes at fixed potential and, counted separately, gate-source capacitance Cx. The model is small-signal, with stationary white channel noise; body effect, output conductances and series resistances are omitted.

A fraction bs = Cf/(Cf + Cx) of an output fluctuation remains between source and gate, so the restoring conductance is bs times the follower's transconductance. The effective output capacitance is Cs = Ca + Cf·Cx/(Cf + Cx). Integrating the noise over all frequencies gives Ks = Ca/(bs·Cs), the ratio of the output noise variance to its value for Cx = 0, where the gate potential stays fixed. The theorems take this expression for the variance ratio as given.
-/

open Real

namespace SourceFollowerNoiseWithAFloating

/-- For positive capacitances, the variance ratio Ks = Ca/(bs·Cs) equals exactly 1 + r − ε + ε²/(1 + r + ε), where r = Cx/Cf and ε = Cx/Ca. -/
theorem variance_ratio_eq_first_order_plus_remainder (Ca Cx Cf Cs bs Ks : ℝ) (hCa : 0 < Ca) (hCx : 0 < Cx) (hCf : 0 < Cf)
    (eCs : Cs = Ca + Cf * Cx / (Cf + Cx)) (ebs : bs = Cf / (Cf + Cx))
    (eKs : Ks = Ca / (bs * Cs)) :
    Ks = 1 + Cx / Cf - Cx / Ca + (Cx / Ca) ^ 2 / (1 + Cx / Cf + Cx / Ca) := by
  subst eKs ebs eCs
  field_simp
  ring

/-- At fixed positive Ca and Cf, the derivative of the variance ratio with respect to the gate-source capacitance Cx, taken at Cx = 0, is 1/Cf − 1/Ca. -/
theorem variance_ratio_deriv_at_zero_gate_source_capacitance (Ca Cf : ℝ) (hCa : 0 < Ca) (hCf : 0 < Cf)
    (hne : Cf / (Cf + 0) * (Ca + Cf * 0 / (Cf + 0)) ≠ 0) (hne1 : Cf + 0 ≠ 0) :
    deriv (fun Cx ↦ Ca / (Cf / (Cf + Cx) * (Ca + Cf * Cx / (Cf + Cx)))) 0 = 1 / Cf - 1 / Ca := by
  have hder : HasDerivAt (fun Cx ↦ Ca / (Cf / (Cf + Cx) * (Ca + Cf * Cx / (Cf + Cx)))) _ 0 :=
    (hasDerivAt_const _ Ca).fun_div (((hasDerivAt_const _ Cf).fun_div ((hasDerivAt_id' _).const_add Cf) (by positivity)).fun_mul ((((hasDerivAt_id' _).const_mul Cf).fun_div ((hasDerivAt_id' _).const_add Cf) (by positivity)).const_add Ca)) (by positivity)
  rw [hder.deriv]
  field_simp
  ring

end SourceFollowerNoiseWithAFloating
